import Mathlib

/-!
# The Coulomb problem as a four-dimensional oscillator: Kustaanheimo–Stiefel map and change of time

A nonrelativistic particle of mass mm and charge −e has energy E < 0 in the field of a fixed charge Ze; hb is ħ. The Kustaanheimo–Stiefel map sends u = (u1, u2, u3, u4) to the Cartesian position (X1, X2, X3), and ru is |u|². The distance from the charge is rr, and kap = √(−2·mm·E)/ħ and nu = mm·Ze²/(4πε₀ħ²·kap). Thus ħ²/(2·mm)·(kap² − 2·kap·nu/rr) equals −E − Ze²/(4πε₀·rr).

The fixed-energy Lagrangian in imaginary time t includes a kinetic term for a dummy fourth coordinate. A new time τ is introduced with Tt = dt/dτ, and w is the speed |du/dτ|. The squared line element of the three Cartesian coordinates and the dummy coordinate is taken as given to be 4·rr·|du|², so their squared velocity with respect to t is 4·rr·w²/Tt².
-/

open Real

namespace TheCoulombProblemAsAFour

/-- Under the Kustaanheimo–Stiefel map, the squared length of the position vector (X1, X2, X3) equals the square of ru = |u|². -/
theorem ks_radius_sq_eq_norm_sq_squared (u1 u2 u3 u4 X1 X2 X3 ru : ℝ) (eX1 : X1 = 2 * (u1 * u3 + u2 * u4))
    (eX2 : X2 = 2 * (u1 * u4 - u2 * u3)) (eX3 : X3 = u1 ^ 2 + u2 ^ 2 - u3 ^ 2 - u4 ^ 2)
    (eru : ru = u1 ^ 2 + u2 ^ 2 + u3 ^ 2 + u4 ^ 2) :
    X1 ^ 2 + X2 ^ 2 + X3 ^ 2 = ru ^ 2 := by
  subst eru eX3 eX2 eX1
  ring

/-- For positive kap, w, nu, rr, mm and hb, and with dt/dτ = 2·mm·rr/(ħ·kap), the imaginary-time Coulomb Lagrangian at fixed energy, multiplied by (dt/dτ)/ħ, equals kap·w² + kap·rr − 2·nu. With rr = |u|², these are the kinetic and potential terms of an oscillator in u and the constant −2·nu. -/
theorem coulomb_lagrangian_in_new_time_has_oscillator_form (kap w nu rr mm hb Tt : ℝ) (hkap : 0 < kap) (hw : 0 < w) (hnu : 0 < nu) (hrr : 0 < rr)
    (hmm : 0 < mm) (hhb : 0 < hb) (eTt : Tt = 2 * mm * rr / (hb * kap)) :
    (mm / 2 * 4 * rr * w ^ 2 / Tt ^ 2 + hb ^ 2 / (2 * mm) * (kap ^ 2 - 2 * kap * nu / rr)) * Tt / hb = kap * w ^ 2 + kap * rr - 2 * nu := by
  subst eTt
  field_simp
  ring

end TheCoulombProblemAsAFour
